import Mathlib

/-!
# A charged powder in a coaxial tube: wall potential mismatch at the clean corona onset voltage

A long wire of radius a lies on the axis of a grounded tube of inner radius b. The gap holds powder of fixed uniform charge density rho, no ions, and has permittivity ep (ε₀). Ew is the radial field at the wire; corona starts when it reaches Eon. At distance s from the axis, Gauss's law gives the field

E(s) = a·Ew/s + rho·(s² − a²)/(2·ep·s).

Without powder, the onset voltage is V₀ = a·Eon·log(b/a), with log the natural logarithm. Wrongly assuming that, with powder, the wire has both potential V₀ and field Eon gives the trial potential

φ(s) = V₀ − a·Eon·log(s/a) − rho/(2·ep)·[(s² − a²)/2 − a²·log(s/a)].

Grounding requires zero potential at the wall. Imposing this instead raises the onset voltage by

ΔV = rho/(2·ep)·[(b² − a²)/2 − a²·log(b/a)].

The radius ratio is y = a/b.
-/

open Real

namespace AChargedPowderInACoaxial

/-- At the wire surface s = a, the powder term in E(s) vanishes and the expression reduces to Ew. -/
theorem powder_term_of_field_vanishes_at_wire (a rho ep Ew : ℝ) (ha : 0 < a) (hrho : 0 < rho) (hep : 0 < ep) (hEw : 0 < Ew) :
    a * Ew / a + rho * (a ^ 2 - a ^ 2) / (2 * ep * a) = Ew := by
  field_simp
  ring

/-- At the wire surface s = a, the trial potential equals the clean onset voltage V₀ = a·Eon·log(b/a). -/
theorem trial_potential_at_wire_eq_clean_onset_voltage (a b rho ep Eon : ℝ) (ha : 0 < a) (hb : 0 < b) (hrho : 0 < rho) (hep : 0 < ep)
    (hEon : 0 < Eon) :
    a * Eon * log (b / a) - a * Eon * log (a / a) - rho / (2 * ep) * ((a ^ 2 - a ^ 2) / 2 - a ^ 2 * log (a / a)) = a * Eon * log (b / a) := by
  norm_num

/-- At the tube wall s = b, the terms containing Eon cancel and the trial potential equals −ΔV. -/
theorem trial_potential_at_wall_eq_neg_onset_shift (a b rho ep Eon : ℝ) (ha : 0 < a) (hb : 0 < b) (hrho : 0 < rho) (hep : 0 < ep)
    (hEon : 0 < Eon) :
    a * Eon * log (b / a) - a * Eon * log (b / a) - rho / (2 * ep) * ((b ^ 2 - a ^ 2) / 2 - a ^ 2 * log (b / a)) = (-rho) / (2 * ep) * ((b ^ 2 - a ^ 2) / 2 - a ^ 2 * log (b / a)) := by
  ring

/-- For a wire of radius a = y·b, the expression for the onset shift ΔV equals rho·b²/(4·ep)·[1 − y²·(1 + 2·log(1/y))]. -/
theorem onset_shift_in_terms_of_radius_ratio (b rho ep y : ℝ) (hb : 0 < b) (hrho : 0 < rho) (hep : 0 < ep) (hy : 0 < y) :
    rho / (2 * ep) * ((b ^ 2 - (y * b) ^ 2) / 2 - (y * b) ^ 2 * log (b / (y * b))) = rho * b ^ 2 / (4 * ep) * (1 - y ^ 2 * (1 + 2 * log (1 / y))) := by
  field_simp
  ring

end AChargedPowderInACoaxial
